import Mathlib

/-!
# Bloch gain in a superlattice miniband with one or two relaxation rates

Electrons in a miniband with a cosine energy dispersion are subject to a static field and a small alternating field of angular frequency ω. Their mean energy relaxes at the rate 1/τ and their mean velocity at the rate (1 + δ)/τ, where δ/τ is the part due to elastic backscattering. The zeros added in the formulas are δ = 0.

B is the Bloch angular frequency of the static field times τ, w = ωτ, and p = B² − 1 − w². Rk is the real part of the one-rate conductivity divided by σ₀, the weak-field static conductivity at δ = 0; negative values mean gain. For B > 1 + √2, etas is the coefficient of δ in the first-order fractional drop of the peak gain, with τ, B and σ₀ held fixed.
-/

open Real

namespace BlochGainInASuperlatticeMiniband

/-- At δ = 0, the real part of the two-rate conductivity, in units of σ₀, equals the one-rate value −p/(p² + 4B²). -/
theorem two_rate_conductivity_re_eq_one_rate_at_zero_backscattering (w B p Rk : ℝ) (hw : 0 < w) (hB : 0 < B) (hne : p ^ 2 + 4 * B ^ 2 ≠ 0)
    (hne1 : (1 + 0 + B ^ 2) * ((1 + 0 + B ^ 2 - w ^ 2) ^ 2 + w ^ 2 * (2 + 0) ^ 2) ≠ 0)
    (ep : p = B ^ 2 - 1 - w ^ 2) (eRk : Rk = (-p) / (p ^ 2 + 4 * B ^ 2)) :
    ((1 + 0) ^ 2 - B ^ 4 + w ^ 2 * ((1 + 0) ^ 2 + B ^ 2)) / ((1 + 0 + B ^ 2) * ((1 + 0 + B ^ 2 - w ^ 2) ^ 2 + w ^ 2 * (2 + 0) ^ 2)) = Rk := by
  subst eRk ep
  field_simp
  ring

/-- At δ = 0, the two-rate expression for the square of the gain band's edge frequency, in units of 1/τ², equals B² − 1. -/
theorem two_rate_gain_edge_sq_at_zero_backscattering (B : ℝ) (hB : 0 < B) (hne : B ^ 2 + (1 + 0) ^ 2 ≠ 0) :
    (B ^ 4 - (1 + 0) ^ 2) / (B ^ 2 + (1 + 0) ^ 2) = B ^ 2 - 1 := by
  field_simp
  ring

/-- The coefficient etas equals 1/2 plus a term proportional to B² − 2B − 1, the squared value of w at the one-rate gain maximum. The factor of proportionality is 1/[2B(1 + B²)]. -/
theorem peak_gain_drop_coefficient_eq_half_add_peak_frequency_term (B etas : ℝ) (hB : 0 < B) (eetas : etas = (B - 1) * (B + 1) ^ 2 / (2 * B * (1 + B ^ 2))) :
    etas = 1 / 2 + (B ^ 2 - 2 * B - 1) / (2 * B * (1 + B ^ 2)) := by
  subst eetas
  field_simp
  ring

/-- The difference 1 − etas, multiplied by 2B(1 + B²), equals B²(B − 1) + 3B + 1. This difference is the coefficient of δ in the first-order relative change of the peak gain divided by the weak-field static conductivity σ₀/(1 + δ). -/
theorem one_sub_peak_gain_drop_coefficient_mul_eq (B etas : ℝ) (hB : 0 < B) (eetas : etas = (B - 1) * (B + 1) ^ 2 / (2 * B * (1 + B ^ 2))) :
    2 * B * (1 + B ^ 2) * (1 - etas) = B ^ 2 * (B - 1) + 3 * B + 1 := by
  subst eetas
  field_simp
  ring

end BlochGainInASuperlatticeMiniband
